import Mathlib

/-!
# Electron emission and the energy edge of interface traps in an n-type MOS capacitor

Interface traps in an n-type MOS capacitor hold zero or one electron and exchange electrons only with the conduction band. The surface electrons are non-degenerate, with density n_s = N_C·exp(−(eC − eF)), where N_C is the effective density of states. Here eC, eF and eT are the conduction-band edge at the interface, the Fermi energy and the trap level, each divided by kT; focc is the equilibrium occupancy.

An empty trap captures at the rate c·n_s, and a filled one emits at the rate e_n. The symbol g is the occupancy at any moment and x = c·n_s/e_n at the bias point; exp 0 is the Boltzmann factor of a vanishing surface-potential signal.

The symbol tt is the thermal energy kT, om is the angular frequency ω of the signal, and bb·tt² is the emission prefactor c·N_C, with bb independent of temperature. The energy edge Δ_ω = tt·log(bb·tt²/om) is the trap depth below the conduction band at which e_n = ω.
-/

open Real

namespace ElectronEmissionAndTheEnergyEdge

/-- The emission rate given by detailed balance, divided by c·N_C, equals the Boltzmann factor of the trap depth below the conduction band. The Fermi energy drops out. -/
theorem detailed_balance_emission_independent_of_fermi_energy (eC eF eT focc : ℝ) (efocc : focc = 1 / (1 + exp (eT - eF))) :
    exp (-(eC - eF)) * (1 - focc) / focc = exp (-(eC - eT)) := by
  subst efocc
  simp only [Real.exp_add, Real.exp_sub, Real.exp_neg]
  field_simp
  ring

/-- At zero signal, the derivative of the net filling rate (capture minus emission, in units of e_n) with respect to the occupancy is −(1 + x). -/
theorem deriv_net_filling_rate_wrt_occupancy (x g : ℝ) (hx : 0 < x) (hg : 0 < g) :
    deriv (fun g ↦ x * exp 0 * (1 - g) - g) g = -(1 + x) := by
  have hder : HasDerivAt (fun g ↦ x * exp 0 * (1 - g) - g) _ g :=
    (((hasDerivAt_id' _).const_sub 1).const_mul (x * exp 0)).fun_sub (hasDerivAt_id' _)
  rw [hder.deriv]
  simp
  ring

/-- The derivative of the energy edge Δ_ω with respect to the thermal energy kT, at fixed frequency, is the logarithm of the emission prefactor over ω, plus 2. -/
theorem deriv_energy_edge_wrt_thermal_energy (tt bb om : ℝ) (htt : 0 < tt) (hbb : 0 < bb) (hom : 0 < om) :
    deriv (fun tt ↦ tt * log (bb * tt ^ 2 / om)) tt = log (bb * tt ^ 2 / om) + 2 := by
  have hder : HasDerivAt (fun tt ↦ tt * log (bb * tt ^ 2 / om)) _ tt :=
    (hasDerivAt_id' _).fun_mul (((((hasDerivAt_id' _).fun_pow 2).const_mul bb).div_const om).log (by positivity))
  rw [hder.deriv]
  field_simp
  ring

end ElectronEmissionAndTheEnergyEdge
